import Mathlib

/-!
# Anharmonic correction to the tunnelling action for Eckart and cubic barriers

A molecule decays by deep semiclassical tunnelling along a separable, mass-weighted coordinate s through the barrier V(s) = V₀ − ½ω_b²s² + V₃s³/6 + V₄s⁴/24 + …. At depth D below the top, the action is W(D) = (2π/ω_b)(D + ½aD² + …). The anharmonicity coefficient is a = 3c₃/ω_b², where c₃ is the coefficient of y³ in s(y), and y, with the sign of s, satisfies V₀ − V = ½ω_b²y². The theorems are algebraic steps in evaluating a.

Here w is the barrier frequency ω_b, while v3 and v4 are V₃ and V₄, the third and fourth derivatives of V with respect to s at the top. For the Eckart barrier V = V₀ sech²(s/L), Vs is the height V₀ and Lw the length scale L. For the cubic barrier (no terms beyond s³), v is V₃, taken positive.
-/

open Real

namespace AnharmonicCorrectionToTheTunnellingAction

/-- With c₃ = 5V₃²/(72ω_b⁴) + V₄/(24ω_b²), the anharmonicity coefficient a = 3c₃/ω_b² equals 5V₃²/(24ω_b⁶) + V₄/(8ω_b⁴). -/
theorem anharmonicity_coefficient_from_barrier_derivatives (w v3 v4 : ℝ) (hw : 0 < w) :
    3 * (5 * v3 ^ 2 / (72 * w ^ 4) + v4 / (24 * w ^ 2)) / w ^ 2 = 5 * v3 ^ 2 / (24 * w ^ 6) + v4 / (8 * w ^ 4) := by
  ring

/-- With the Eckart values V₄ = 16V₀/L⁴ and ω_b² = 2V₀/L², the quartic contribution V₄/(8ω_b⁴), which is all of a when V₃ = 0, equals 1/(2V₀). -/
theorem eckart_anharmonicity_coefficient_eq_half_inverse_height (Lw Vs : ℝ) (hLw : 0 < Lw) (hVs : 0 < Vs) :
    16 * Vs / Lw ^ 4 / (8 * (2 * Vs / Lw ^ 2) ^ 2) = 1 / (2 * Vs) := by
  field_simp
  ring

/-- For the cubic barrier, the drop from the top, ½ω_b²s² − V₃s³/6, evaluated at the position of the well, s = 2ω_b²/V₃, equals 2ω_b⁶/(3V₃²). -/
theorem cubic_barrier_well_depth (w v : ℝ) (hw : 0 < w) (hv : 0 < v) :
    w ^ 2 * (2 * w ^ 2 / v) ^ 2 / 2 - v * (2 * w ^ 2 / v) ^ 3 / 6 = 2 * w ^ 6 / (3 * v ^ 2) := by
  field_simp
  ring

/-- For the cubic barrier, the coefficient a = 5V₃²/(24ω_b⁶) equals 5/(36V₀), where V₀ = 2ω_b⁶/(3V₃²) is the height of the top above the well. -/
theorem cubic_anharmonicity_coefficient_from_height (w v : ℝ) (hw : 0 < w) (hv : 0 < v) :
    5 * v ^ 2 / (24 * w ^ 6) = 5 / (36 * (2 * w ^ 6 / (3 * v ^ 2))) := by
  field_simp
  ring

end AnharmonicCorrectionToTheTunnellingAction
